import Mathlib

/-!
# Converting a mixed viscous and molecular leak between gases and pressures

A leak consists of viscous and molecular paths in parallel. An ideal gas flows steadily and isothermally from a vessel at pressure Pa into a space at total pressure Pb, where its own partial pressure is zero. The throughput is taken to be Q = C(Pa² − Pb²)/η + D·Pa/√M, with pressure-independent viscosity η, molecular mass M, and constants C and D independent of gas and pressure.

For pure gases A and B at the same pressures and temperature, rv = η_A/η_B and rm = √(M_A/M_B) are the viscous and molecular conversion factors, and v is the viscous fraction of A's throughput. The conversion factor Q_B/Q_A is then K = v·rv + (1 − v)·rm.

Pc is a second, lower vessel pressure, with gas, temperature and Pb unchanged. The theorems are algebraic identities between these quantities.
-/

open Real

namespace ConvertingAMixedViscousAndMolecular

/-- The differences K − rm and rv − K between the mixed conversion factor and the two pure factors have the product v(1 − v)(rv − rm)². -/
theorem product_of_distances_from_pure_conversion_factors (rv rm v : ℝ) (hrv : 0 < rv) (hrm : 0 < rm) (hv : 0 < v) :
    (v * rv + (1 - v) * rm - rm) * (rv - (v * rv + (1 - v) * rm)) = v * (1 - v) * (rv - rm) ^ 2 := by
  ring

/-- For K ≠ 0, converting from B back to A with B's own viscous fraction v·rv/K as the weight gives the factor 1/K. -/
theorem back_conversion_with_fraction_of_gas_b_is_reciprocal (rv rm v : ℝ) (hrv : 0 < rv) (hrm : 0 < rm) (hv : 0 < v)
    (hne : v * rv + (1 - v) * rm ≠ 0) :
    v * rv / (v * rv + (1 - v) * rm) / rv + (1 - v * rv / (v * rv + (1 - v) * rm)) / rm = 1 / (v * rv + (1 - v) * rm) := by
  field_simp
  ring

/-- If A's viscous fraction v is used as the weight both from A to B and back, the two conversion factors multiply to 1 + v(1 − v)(rv − rm)²/(rv·rm). -/
theorem round_trip_factor_with_unchanged_viscous_fraction (rv rm v : ℝ) (hrv : 0 < rv) (hrm : 0 < rm) (hv : 0 < v) :
    (v * rv + (1 - v) * rm) * (v / rv + (1 - v) / rm) = 1 + v * (1 - v) * (rv - rm) ^ 2 / (rv * rm) := by
  field_simp
  ring

/-- For a change of vessel pressure from Pa to Pc, with Pa² ≠ Pb², the scaling factor Pc/Pa of the molecular term minus the scaling factor (Pc² − Pb²)/(Pa² − Pb²) of the viscous term equals (Pa − Pc)(Pa·Pc + Pb²)/[Pa(Pa² − Pb²)]. -/
theorem molecular_minus_viscous_pressure_scaling (Pa Pb Pc : ℝ) (hPa : 0 < Pa) (hPb : 0 < Pb) (hPc : 0 < Pc) (hne : Pa ^ 2 - Pb ^ 2 ≠ 0)
    (hne1 : Pa * (Pa ^ 2 - Pb ^ 2) ≠ 0) :
    Pc / Pa - (Pc ^ 2 - Pb ^ 2) / (Pa ^ 2 - Pb ^ 2) = (Pa - Pc) * (Pa * Pc + Pb ^ 2) / (Pa * (Pa ^ 2 - Pb ^ 2)) := by
  field_simp
  ring

end ConvertingAMixedViscousAndMolecular
